import Mathlib

/-!
# Capture of a dissolved metal by parallel dislocations: comparison profile and capture time

A dissolved metal diffuses without drift, with constant diffusion coefficient dd, to fixed parallel dislocations of density pp. Each is a cylindrical sink of radius bb with constant surface concentration, inside a closed coaxial cell of radius R, where π·R²·pp = 1. Here a = (bb/R)² is the sink volume fraction, La = −(ln a)/2 = ln(R/bb), and la = La/(1−a). With r the distance from the line, volume averages are uniform averages over u = (r/R)² in [a,1]. The slowest decay mode is compared with the profile W = La + (ln u − u + a)/2, which has mean Ma and variance Va. Averages enter the theorems as given closed forms. With Lams = ln(R/bb) − 3/4, the capture time taus = Lams/(2π·dd·pp) approximates the slowest mode's time constant for R ≫ bb.
-/

open Real

namespace CaptureOfADissolvedMetalBy

/-- The mean square of ln u, given as 2 − 4·a·la·(La + 1), minus the square of its mean, given as −1 + 2·a·la, equals 1 − 4·a·la². -/
theorem variance_of_log_u_from_moments (a La la : ℝ) (ha : 0 < a) (hne : 1 - a ≠ 0) (eLa : La = (-log a) / 2)
    (ela : la = La / (1 - a)) :
    2 - 4 * a * la * (La + 1) - ((-1) + 2 * a * la) ^ 2 = 1 - 4 * a * la ^ 2 := by
  subst ela eLa
  field_simp
  ring

/-- The mean of u·ln u, given as −(1 + a)/4 + a²·la, minus the product of the means of u and ln u, given as (1 + a)/2 and −1 + 2·a·la, equals (1 + a)/4 − a·la. -/
theorem covariance_of_u_and_log_u_from_moments (a La la : ℝ) (ha : 0 < a) (hne : 1 - a ≠ 0) (eLa : La = (-log a) / 2)
    (ela : la = La / (1 - a)) :
    (-(1 + a)) / 4 + a ^ 2 * la - (1 + a) / 2 * ((-1) + 2 * a * la) = (1 + a) / 4 - a * la := by
  subst ela eLa
  ring

/-- The value of the comparison profile W at the cell wall u = 1 minus its mean, given as Ma = La − 3/4 + a·(la + 1/4), equals 1/4 − a·(la − 1/4). -/
theorem profile_wall_value_minus_mean (a La la Ma : ℝ) (ha : 0 < a) (hne : 1 - a ≠ 0) (eLa : La = (-log a) / 2)
    (ela : la = La / (1 - a)) (eMa : Ma = La - 3 / 4 + a * (la + 1 / 4)) :
    (-log a) / 2 + (log 1 - 1 + a) / 2 - Ma = 1 / 4 - a * (la - 1 / 4) := by
  subst eMa ela eLa
  simp
  ring

/-- With the closed forms Var(ln u) = 1 − 4·a·la², Var(u) = (1 − a)²/12 and Cov(u, ln u) = (1 + a)/4 − a·la inserted, the variance of W, [Var(ln u) + Var(u) − 2·Cov(u, ln u)]/4, equals Va = 7/48 − a·(8 − a)/48 − a·la·(la − 1/2). -/
theorem profile_variance_from_variances_and_covariance (a La la Va : ℝ) (ha : 0 < a) (hne : 1 - a ≠ 0) (eLa : La = (-log a) / 2)
    (ela : la = La / (1 - a)) (eVa : Va = 7 / 48 - a * (8 - a) / 48 - a * la * (la - 1 / 2)) :
    (1 - 4 * a * la ^ 2 + (1 - a) ^ 2 / 12 - 2 * ((1 + a) / 4 - a * la)) / 4 = Va := by
  subst eVa ela eLa
  ring

/-- At fixed diffusion coefficient and dislocation density, the logarithmic derivative of the capture time with respect to the capture radius, (bb/taus)·∂taus/∂bb, equals −1/Lams, where Lams = −ln(π·pp·bb²)/2 − 3/4 is nonzero. -/
theorem capture_time_log_sensitivity_to_capture_radius (dd pp bb Lams taus : ℝ) (hdd : 0 < dd) (hpp : 0 < pp) (hbb : 0 < bb) (hne : taus ≠ 0)
    (hne1 : Lams ≠ 0) (eLams : Lams = (-log (π * pp * bb ^ 2)) / 2 - 3 / 4)
    (etaus : taus = Lams / (2 * π * dd * pp)) :
    bb * deriv (fun bb ↦ ((-log (π * pp * bb ^ 2)) / 2 - 3 / 4) / (2 * π * dd * pp)) bb / taus = (-1) / Lams := by
  subst etaus eLams
  have hder : HasDerivAt (fun bb ↦ ((-log (π * pp * bb ^ 2)) / 2 - 3 / 4) / (2 * π * dd * pp)) _ bb :=
    ((((((hasDerivAt_id' _).fun_pow 2).const_mul (π * pp)).log (by positivity)).fun_neg.div_const 2).sub_const (3 / 4)).div_const (2 * π * dd * pp)
  rw [hder.deriv]
  field_simp
  ring

end CaptureOfADissolvedMetalBy
